import Mathlib

/-!
# Voltage shift by boundary charge in a ferroelectric capacitor with a passive layer

A passive layer (thickness sd, permittivity ed) lies between the bottom electrode and a ferroelectric film (thickness dd, background permittivity ef). Both layers are uniform, and no voltage drops inside the electrodes. The film has polarization p, positive from bottom to top. The boundary between the layers carries the charge s per unit area, which has come from the bottom electrode. The voltage v is the potential of the bottom electrode minus that of the top electrode.

Abbreviations are den = ed·dd + ef·sd, ca = sd/ed and cb = dd/ef. The charge per unit area that the external circuit has carried from the top to the bottom electrode is qm = (v + ca·s + cb·p)/(ca + cb), its equilibrium value. The energy per unit area at this charge, minus the work v·qm of the source and without the intrinsic energy of the polarization, is gm, the reduced energy.
-/

open Real

namespace VoltageShiftByBoundaryChargeIn

/-- The expression for the film field has the same value at voltage v − sd·s/ed with boundary charge s as at voltage v without boundary charge. -/
theorem film_field_with_charge_at_shifted_voltage_eq_uncharged (sd dd ed ef p s v den : ℝ) (hsd : 0 < sd) (hdd : 0 < dd) (hed : 0 < ed) (hef : 0 < ef)
    (hp : 0 < p) (hs : 0 < s) (hv : 0 < v) (eden : den = ed * dd + ef * sd) :
    (ed * (v - sd * s / ed) + sd * (s - p)) / (ed * dd + ef * sd) = (ed * v - sd * p) / den := by
  subst eden
  field_simp
  ring

/-- With the circuit charge qm inserted, the field energy of the two layers minus the work of the source equals the reduced energy gm. -/
theorem energy_at_equilibrium_circuit_charge_eq_reduced_energy (sd dd ed ef p s v ca cb gm qm : ℝ) (hsd : 0 < sd) (hdd : 0 < dd) (hed : 0 < ed)
    (hef : 0 < ef) (hp : 0 < p) (hs : 0 < s) (hv : 0 < v) (eca : ca = sd / ed)
    (ecb : cb = dd / ef)
    (egm : gm = ca * cb * (p - s) ^ 2 / (2 * (ca + cb)) - v * (ca * s + cb * p) / (ca + cb) - v ^ 2 / (2 * (ca + cb)))
    (eqm : qm = (v + ca * s + cb * p) / (ca + cb)) :
    sd / ed * (qm - s) ^ 2 / 2 + dd / ef * (qm - p) ^ 2 / 2 - v * qm = gm := by
  subst eqm egm ecb eca
  field_simp
  ring

/-- The negative derivative of the reduced energy with respect to the polarization p is cb/(ca + cb) · (v + ca·s − ca·p). Voltage and boundary charge enter it only in the combination v + ca·s. -/
theorem force_on_polarization_from_reduced_energy (sd dd ed ef p s v ca cb : ℝ) (hsd : 0 < sd) (hdd : 0 < dd) (hed : 0 < ed) (hef : 0 < ef)
    (hp : 0 < p) (hs : 0 < s) (hv : 0 < v) (eca : ca = sd / ed) (ecb : cb = dd / ef) :
    -deriv (fun p ↦ sd / ed * (dd / ef) * (p - s) ^ 2 / (2 * (sd / ed + dd / ef)) - v * (sd / ed * s + dd / ef * p) / (sd / ed + dd / ef) - v ^ 2 / (2 * (sd / ed + dd / ef))) p = cb / (ca + cb) * (v + ca * s - ca * p) := by
  subst ecb eca
  have hder : HasDerivAt (fun p ↦ sd / ed * (dd / ef) * (p - s) ^ 2 / (2 * (sd / ed + dd / ef)) - v * (sd / ed * s + dd / ef * p) / (sd / ed + dd / ef) - v ^ 2 / (2 * (sd / ed + dd / ef))) _ p :=
    ((((((hasDerivAt_id' _).sub_const s).fun_pow 2).const_mul (sd / ed * (dd / ef))).div_const (2 * (sd / ed + dd / ef))).fun_sub (((((hasDerivAt_id' _).const_mul (dd / ef)).const_add (sd / ed * s)).const_mul v).div_const (sd / ed + dd / ef))).sub_const (v ^ 2 / (2 * (sd / ed + dd / ef)))
  rw [hder.deriv]
  field_simp
  ring

/-- At zero voltage, the negative derivative of the reduced energy with respect to the boundary charge s, divided by the passive-layer thickness sd, is (p − s)/(ed + ef·sd/dd). -/
theorem passive_layer_field_from_reduced_energy_at_zero_voltage (sd dd ed ef p s : ℝ) (hsd : 0 < sd) (hdd : 0 < dd) (hed : 0 < ed) (hef : 0 < ef)
    (hp : 0 < p) (hs : 0 < s) :
    (-deriv (fun s ↦ sd / ed * (dd / ef) * (p - s) ^ 2 / (2 * (sd / ed + dd / ef)) - 0 * (sd / ed * s + dd / ef * p) / (sd / ed + dd / ef) - 0 ^ 2 / (2 * (sd / ed + dd / ef))) s) / sd = (p - s) / (ed + ef * sd / dd) := by
  have hder : HasDerivAt (fun s ↦ sd / ed * (dd / ef) * (p - s) ^ 2 / (2 * (sd / ed + dd / ef)) - 0 * (sd / ed * s + dd / ef * p) / (sd / ed + dd / ef) - 0 ^ 2 / (2 * (sd / ed + dd / ef))) _ s :=
    ((((((hasDerivAt_id' _).const_sub p).fun_pow 2).const_mul (sd / ed * (dd / ef))).div_const (2 * (sd / ed + dd / ef))).fun_sub (((((hasDerivAt_id' _).const_mul (sd / ed)).add_const (dd / ef * p)).const_mul 0).div_const (sd / ed + dd / ef))).sub_const (0 ^ 2 / (2 * (sd / ed + dd / ef)))
  rw [hder.deriv]
  field_simp
  ring

end VoltageShiftByBoundaryChargeIn
